import Mathlib

/-!
# Offset between two DFT+U double-counting schemes

In DFT+U, a double-counting energy is subtracted from the interaction energy of a correlated shell. Two schemes are compared: around mean field (AMF) and the fully localised limit (FLL). A pair of electrons with opposite spins costs sU, and a pair with equal spins in different orbitals costs sU − sJ, also written sK.

For a p shell, with three orbitals per spin, p1, p2, p3 are the spin-up occupations and q1, q2, q3 the spin-down ones, with sums Np and Nq. The double-counting energies dcA (AMF) and dcF (FLL) are given by their formulas in these sums. For a shell with Ms orbitals per spin, Ns and Nt are the numbers of spin-up and spin-down electrons. The energies sU, sJ and sK, the occupations, the electron numbers and Ms are taken as positive.
-/

open Real

namespace OffsetBetweenTwoDftUDouble

/-- For a p shell, the AMF double-counting energy minus the FLL one is (sU − sJ)/2 times 3 times the sum of n̄(1 − n̄) over the two spins. Here n̄ is the mean occupation per orbital of a spin, Np/3 or Nq/3. -/
theorem p_shell_amf_sub_fll_double_counting (sU sJ p1 p2 p3 q1 q2 q3 Np Nq dcA dcF : ℝ) (hsU : 0 < sU) (hsJ : 0 < sJ) (hp1 : 0 < p1)
    (hp2 : 0 < p2) (hp3 : 0 < p3) (hq1 : 0 < q1) (hq2 : 0 < q2) (hq3 : 0 < q3)
    (eNp : Np = p1 + p2 + p3) (eNq : Nq = q1 + q2 + q3)
    (edcA : dcA = sU * Np * Nq + (sU - sJ) / 2 * (2 / 3) * (Np ^ 2 + Nq ^ 2))
    (edcF : dcF = sU * Np * Nq + (sU - sJ) / 2 * (Np * (Np - 1) + Nq * (Nq - 1))) :
    dcA - dcF = (sU - sJ) / 2 * 3 * (Np / 3 * (1 - Np / 3) + Nq / 3 * (1 - Nq / 3)) := by
  subst edcF edcA eNq eNp
  ring

/-- The FLL-minus-AMF energy offset, written as a sum over the two spin channels, equals sK/2 · [N − (N² + m²)/(2·Ms)], with the total electron number N = Ns + Nt and the spin polarisation m = Ns − Nt. -/
theorem offset_in_total_number_and_spin_polarisation (sK Ns Nt Ms : ℝ) (hsK : 0 < sK) (hNs : 0 < Ns) (hNt : 0 < Nt) (hMs : 0 < Ms) :
    sK / 2 * (Ns - Ns ^ 2 / Ms + Nt - Nt ^ 2 / Ms) = sK / 2 * (Ns + Nt - ((Ns + Nt) ^ 2 + (Ns - Nt) ^ 2) / (2 * Ms)) := by
  ring

end OffsetBetweenTwoDftUDouble
